import Mathlib

/-!
# Fermi occupations of source and drain in a thermionic transistor

The source and drain of an n-channel transistor are electron reservoirs at the same temperature T. Their Fermi levels are μ_s for the source and μ_d = μ_s − qV_D for the drain, where q > 0 is the elementary charge and V_D > 0 is the drain voltage. For an electron state of energy E, a = (E − μ_s)/(kT) is the energy above the source Fermi level in units of kT, with k the Boltzmann constant, and v = qV_D/(kT) is the drain voltage in reduced form. The Fermi functions give the occupations f_s = 1/(1 + exp a) for the source and f_d = 1/(1 + exp(a + v)) for the drain. The energies considered lie above the source Fermi level, so a > 0.
-/

open Real

namespace FermiOccupationsOfSourceAndDrain

/-- The negative derivative of the source occupation f_s with respect to the reduced energy a equals f_s(1 − f_s). -/
theorem neg_deriv_source_occupation (a : ℝ) (ha : 0 < a) :
    -deriv (fun a ↦ 1 / (1 + exp a)) a = 1 / (1 + exp a) * (1 - 1 / (1 + exp a)) := by
  have hder : HasDerivAt (fun a ↦ 1 / (1 + exp a)) _ a :=
    (hasDerivAt_const _ 1).fun_div ((hasDerivAt_id' _).exp.const_add 1) (by positivity)
  rw [hder.deriv]
  field_simp
  ring

/-- The difference between f_s(1 − f_s) for the source and f_d(1 − f_d) for the drain equals (f_s − f_d)(1 − f_s − f_d). -/
theorem source_drain_difference_factorization (a v : ℝ) (ha : 0 < a) (hv : 0 < v) :
    1 / (1 + exp a) * (1 - 1 / (1 + exp a)) - 1 / (1 + exp (a + v)) * (1 - 1 / (1 + exp (a + v))) = (1 / (1 + exp a) - 1 / (1 + exp (a + v))) * (1 - 1 / (1 + exp a) - 1 / (1 + exp (a + v))) := by
  ring

end FermiOccupationsOfSourceAndDrain
